import Mathlib

/-!
# Mass corrections in a diatomic molecule: atomic reduced mass and a harmonic-well term of the rotational g factor

A neutral diatomic molecule AB has nuclear masses M_A, M_B and atomic numbers Z_A, Z_B. Atomic masses are M_i + Z_i·mₑ, with mₑ the electron mass; μₙ and μ are the nuclear and atomic reduced masses. Put w = μₙ/M_A, so 1 − w = μₙ/M_B, and xa = Z_A·mₑ/M_A, xb = Z_B·mₑ/M_B. Then μ/μₙ = 1/(w/(1 + xa) + (1 − w)/(1 + xb)). The factor lam scales xa and xb together.

The electronic part of the rotational g factor is −(mₚ/μₙ)·nᵣ, with mₚ the proton mass and nᵣ a dimensionless sum over excited states. For one electron in an axial harmonic well, wz and wp are the angular frequencies along and perpendicular to the bond. Excitations with one axial and one transverse quantum contribute ħ·crank/(mₑR²) to nᵣ, where R is the internuclear distance and crank = (wz − wp)²/(2·wz·wp·(wz + wp)) is taken as given.
-/

open Real

namespace MassCorrectionsInADiatomicMolecule

/-- With xa and xb both scaled by lam, the derivative of the ratio μ/μₙ of atomic to nuclear reduced mass with respect to lam, at lam = 0, is the weighted mean w·xa + (1 − w)·xb. -/
theorem reduced_mass_ratio_first_order_coefficient (w xa xb : ℝ) (hw : 0 < w) (hxa : 0 < xa) (hxb : 0 < xb)
    (hne : w / (1 + 0 * xa) + (1 - w) / (1 + 0 * xb) ≠ 0) (hne1 : 1 + 0 * xa ≠ 0)
    (hne2 : 1 + 0 * xb ≠ 0) :
    deriv (fun lam ↦ 1 / (w / (1 + lam * xa) + (1 - w) / (1 + lam * xb))) 0 = w * xa + (1 - w) * xb := by
  have hder : HasDerivAt (fun lam ↦ 1 / (w / (1 + lam * xa) + (1 - w) / (1 + lam * xb))) _ 0 :=
    (hasDerivAt_const _ 1).fun_div (((hasDerivAt_const _ w).fun_div (((hasDerivAt_id' _).mul_const xa).const_add 1) (by positivity)).fun_add ((hasDerivAt_const _ (1 - w)).fun_div (((hasDerivAt_id' _).mul_const xb).const_add 1) (by positivity))) (by positivity)
  rw [hder.deriv]
  ring

/-- For positive well frequencies, the factor crank in the two-quantum contribution to nᵣ equals (wz² − wp²)²/(2·wz·wp·(wz + wp)³). -/
theorem two_quantum_rotational_term_via_squared_frequency_difference (wz wp crank : ℝ) (hwz : 0 < wz) (hwp : 0 < wp)
    (ecrank : crank = (wz - wp) ^ 2 / (2 * wz * wp * (wz + wp))) :
    crank = (wz ^ 2 - wp ^ 2) ^ 2 / (2 * wz * wp * (wz + wp) ^ 3) := by
  subst ecrank
  field_simp
  ring

end MassCorrectionsInADiatomicMolecule
